import Mathlib

/-!
# Lorentzian smearing of occupations and the linear drift for an adsorbate level

Independent electrons are counted up to a fixed Fermi level μ using the Green function at energy E + iy. This smears each level with a Lorentzian of half width y. A level at energy ε then has occupation 1/2 + arctan(x)/π, where x = (μ−ε)/y. The variable u is a positive energy distance from μ.

For an adsorbate orbital, such as hydrogen on aluminium, coupled to a metal in the wide-band limit, g is the resonance half width without smearing and s is μ minus the orbital energy. Including both spins, its unsmeared density of states at μ±u is (2/π)·g/((u±s)²+g²), and its smeared electron count is 1 + (2/π)·arctan(s/(g+y)). These expressions are taken as given; the theorems check calculus and algebra steps on them.
-/

open Real

namespace LorentzianSmearingOfOccupationsAndThe

/-- The derivative of the smeared occupation 1/2 + arctan(x)/π with respect to x is the Lorentzian kernel 1/(π(1+x²)). -/
theorem occupation_deriv_eq_lorentzian (x : ℝ) (hne : π * (1 + x ^ 2) ≠ 0) :
    deriv (fun x ↦ 1 / 2 + arctan x / π) x = 1 / (π * (1 + x ^ 2)) := by
  have hder : HasDerivAt (fun x ↦ 1 / 2 + arctan x / π) _ x :=
    ((hasDerivAt_id' _).arctan.div_const π).const_add (1 / 2)
  rw [hder.deriv]
  field_simp

/-- For a level a distance u > 0 below the Fermi level, the occupation in excess of one half, arctan(u/y)/π, has derivative −u/(π(u²+y²)) with respect to the smearing width y > 0. -/
theorem occupation_deriv_wrt_smearing_width (u y : ℝ) (hu : 0 < u) (hy : 0 < y) :
    deriv (fun y ↦ arctan (u / y) / π) y = (-u) / (π * (u ^ 2 + y ^ 2)) := by
  have hder : HasDerivAt (fun y ↦ arctan (u / y) / π) _ y :=
    ((hasDerivAt_const _ u).fun_div (hasDerivAt_id' _) (by positivity)).arctan.div_const π
  rw [hder.deriv]
  field_simp
  ring

/-- With energies in units of the resonance half width and the factor 2/π omitted, the density of states of an adsorbate level lying s > 0 below μ, taken at μ+u minus its value at μ−u, equals −4us/(((u+s)²+1)((u−s)²+1)). -/
theorem resonance_difference_across_fermi_level (u s : ℝ) (hu : 0 < u) (hs : 0 < s) (hne : (u - s) ^ 2 + 1 ≠ 0)
    (hne1 : ((u + s) ^ 2 + 1) * ((u - s) ^ 2 + 1) ≠ 0) :
    1 / ((u + s) ^ 2 + 1) - 1 / ((u - s) ^ 2 + 1) = (-4) * u * s / (((u + s) ^ 2 + 1) * ((u - s) ^ 2 + 1)) := by
  field_simp
  ring

/-- For an adsorbate level of half width g > 0 lying s > 0 below the Fermi level, the derivative of the smeared electron count with respect to the smearing width y, at y = 0, is −2s/(π(s²+g²)). -/
theorem adsorbate_count_slope_at_zero_smearing (s g : ℝ) (hs : 0 < s) (hg : 0 < g) (hne : g + 0 ≠ 0) :
    deriv (fun y ↦ 1 + 2 / π * arctan (s / (g + y))) 0 = (-2) * s / (π * (s ^ 2 + g ^ 2)) := by
  have hder : HasDerivAt (fun y ↦ 1 + 2 / π * arctan (s / (g + y))) _ 0 :=
    (((hasDerivAt_const _ s).fun_div ((hasDerivAt_id' _).const_add g) (by positivity)).arctan.const_mul (2 / π)).const_add 1
  rw [hder.deriv]
  field_simp
  ring

end LorentzianSmearingOfOccupationsAndThe
